import Mathlib

/-!
# Kramers pairs in spinor MP2: counting pair energies and a spin–orbit model of Hg 6s²

In no-pair MP2 theory for closed-shell Dirac spinors, the second-order energy is a sum of pair energies e(i,j) over unordered pairs of occupied spinors. Np is the number of occupied Kramers pairs (I, I′), treated as a positive real. Time reversal reduces the sum to Np terms e(I,I′) of weight one and Np(Np − 1) terms e(I,J), e(I,J′), with I < J, of weight two.

In a model of the mercury 6s² pair, six virtual 6p spinors lie a spin-free gap Δ above 6s and are split by ζℓ·σ/2, with 0 < ζ < Δ. With K the 6s–6p exchange integral, the pair energy is e = −K²/[2(Δ − ζ)] − K²/(Δ + ζ/2), the terms coming from 6p(1/2) and 6p(3/2). At ζ = 0 it is e₀ = −3K²/(2Δ). The symbol zz is the ratio ζ/Δ.
-/

open Real

namespace KramersPairsInSpinorMpCounting

/-- The weights of Np terms counted once and Np(Np − 1) terms counted twice add up to Np(2Np − 1), the number of unordered pairs of 2Np occupied spinors. -/
theorem kramers_weights_sum_to_spinor_pair_count (Np : ℝ) (hNp : 0 < Np) :
    Np + 2 * Np * (Np - 1) = Np * (2 * Np - 1) := by
  ring

/-- The Np pair energies within Kramers pairs and the Np(Np − 1) pair energies kept between different Kramers pairs make Np² terms in all. -/
theorem kramers_reduced_term_count_eq_square (Np : ℝ) (hNp : 0 < Np) :
    Np + Np * (Np - 1) = Np ^ 2 := by
  ring

/-- For positive zz = ζ/Δ other than 1, the model's expression for the ratio e/e₀ of the spinor to the spin-free pair energy, [1/(1 − zz) + 2/(1 + zz/2)]/3, equals 1 + zz²/[(1 − zz)(2 + zz)]. -/
theorem pair_energy_ratio_eq_one_add_quadratic_remainder (zz : ℝ) (hzz : 0 < zz) (hne : 1 - zz ≠ 0) (hne1 : (1 - zz) * (2 + zz) ≠ 0) :
    (1 / (1 - zz) + 2 / (1 + zz / 2)) / 3 = 1 + zz ^ 2 / ((1 - zz) * (2 + zz)) := by
  field_simp
  ring

end KramersPairsInSpinorMpCounting
